import Mathlib

/-!
# Ligand orders of metal deposition from complexes

A metal is deposited from its complexes, which are in equilibrium with each other, at constant temperature, activity coefficients and total metal concentration. An order is the derivative of ln(current) with respect to ln(free ligand concentration). The cathodic transfer coefficient is al = −(RT/F) d ln|i_c|/dE, with cathodic partial current density i_c and potential E.

In the first theorem, x is the concentration of free ligand, present in excess. The dominant complex has p ligands, the discharging one q, and n electrons are taken up per metal ion.

In the others, Zn(OH)₂ discharges from a mixture with Zn(OH)₃⁻ and Zn(OH)₄²⁻. With free hydroxide concentration L and stepwise formation constants K₃ and K₄, x = L√(K₃K₄) and a = √(K₃/K₄). S is total zinc divided by Zn(OH)₂, and nu the mean number of hydroxides per zinc.
-/

open Real

namespace LigandOrdersOfMetalDepositionFrom

/-- When the equilibrium potential shifts with the free ligand according to the Nernst equation, the exchange current has the order q − p + al·p/n in free ligand. -/
theorem exchange_current_order_in_free_ligand (x n p q al : ℝ) (hx : 0 < x) (hn : 0 < n) (hp : 0 < p) (hq : 0 < q) (hal : 0 < al) :
    x * deriv (fun x ↦ (q - p) * log x - al * ((-p) * log x / n)) x = q - p + al * p / n := by
  have hder : HasDerivAt (fun x ↦ (q - p) * log x - al * ((-p) * log x / n)) _ x :=
    (((hasDerivAt_id' _).log (by positivity)).const_mul (q - p)).fun_sub (((((hasDerivAt_id' _).log (by positivity)).const_mul (-p)).div_const n).const_mul al)
  rw [hder.deriv]
  field_simp
  ring

/-- The mean number of hydroxides per zinc, summed over the three complexes, equals 3 + (x² − 1)/S. -/
theorem mean_ligand_number_from_complex_fractions (x a S nu : ℝ) (hx : 0 < x) (ha : 0 < a) (eS : S = 1 + a * x + x ^ 2)
    (enu : nu = 3 + (x ^ 2 - 1) / S) :
    (2 + 3 * a * x + 4 * x ^ 2) / S = nu := by
  subst enu eS
  field_simp
  ring

/-- At constant potential, where the cathodic partial current is proportional to 1/S, its order in free hydroxide is 2 − nu. -/
theorem constant_potential_order_eq_two_sub_mean_ligand_number (x a S nu : ℝ) (hx : 0 < x) (ha : 0 < a) (eS : S = 1 + a * x + x ^ 2)
    (enu : nu = 3 + (x ^ 2 - 1) / S) :
    x * deriv (fun x ↦ log (1 / (1 + a * x + x ^ 2))) x = 2 - nu := by
  subst enu eS
  have hder : HasDerivAt (fun x ↦ log (1 / (1 + a * x + x ^ 2))) _ x :=
    ((hasDerivAt_const _ 1).fun_div ((((hasDerivAt_id' _).const_mul a).const_add 1).fun_add ((hasDerivAt_id' _).fun_pow 2)) (by positivity)).log (by positivity)
  rw [hder.deriv]
  field_simp
  ring

/-- At constant potential against a reversible hydrogen electrode in the same bath, where the cathodic partial current is proportional to x^al/S, its order in free hydroxide is 2 − nu + al. -/
theorem order_at_constant_potential_against_rhe (x a al S nu : ℝ) (hx : 0 < x) (ha : 0 < a) (hal : 0 < al) (eS : S = 1 + a * x + x ^ 2)
    (enu : nu = 3 + (x ^ 2 - 1) / S) :
    x * deriv (fun x ↦ (-log (1 + a * x + x ^ 2)) + al * log x) x = 2 - nu + al := by
  subst enu eS
  have hder : HasDerivAt (fun x ↦ (-log (1 + a * x + x ^ 2)) + al * log x) _ x :=
    (((((hasDerivAt_id' _).const_mul a).const_add 1).fun_add ((hasDerivAt_id' _).fun_pow 2)).log (by positivity)).fun_neg.fun_add (((hasDerivAt_id' _).log (by positivity)).const_mul al)
  rw [hder.deriv]
  field_simp
  ring

end LigandOrdersOfMetalDepositionFrom
